import Mathlib

/-!
# Silicon consumed by molybdenum growth from MoF₆

Molybdenum hexafluoride reacts with a silicon line: silicon reduces the fluoride, and the fluorine leaves as SiF₄ and SiF₂. All reduced metal stays in the film and no silicide forms. Hydrogen also deposits metal, and its HF does not attack silicon. Here r is the moles of SiF₂ leaving per mole of SiF₄, g the metal atoms deposited by hydrogen per metal atom deposited by silicon, and p the void fraction of the film volume. The variable t multiplies r, g and p together.

Rs is the silicon volume consumed per film volume grown, and w = Rs − 1 is positive. Rs is used for a line of semicircular cross-section whose silicon core and film stay concentric, with Rs constant during growth. To first order in μ, the film thickness divided by the initial line radius, the ratio of silicon thickness consumed to film thickness is Rs − Rs(Rs − 1)μ/2.
-/

open Real

namespace SiliconConsumedByMolybdenumGrowthFrom

/-- The silicon volume consumed per film volume grown, divided by the molar volume ratio of silicon to molybdenum, has the derivative 3/2 · (r/2 − g − p) with respect to t at t = 0. -/
theorem first_order_change_of_silicon_consumption (r g p : ℝ) (hr : 0 < r) (hg : 0 < g) (hp : 0 < p) (hne : 1 + 0 * g ≠ 0)
    (hne1 : 2 + 0 * r ≠ 0) :
    deriv (fun t ↦ 3 * (1 + t * r) / (2 + t * r) * (1 - t * p) / (1 + t * g)) 0 = 3 / 2 * (r / 2 - g - p) := by
  have hder : HasDerivAt (fun t ↦ 3 * (1 + t * r) / (2 + t * r) * (1 - t * p) / (1 + t * g)) _ 0 :=
    ((((((hasDerivAt_id' _).mul_const r).const_add 1).const_mul 3).fun_div (((hasDerivAt_id' _).mul_const r).const_add 2) (by positivity)).fun_mul (((hasDerivAt_id' _).mul_const p).const_sub 1)).fun_div (((hasDerivAt_id' _).mul_const g).const_add 1) (by positivity)
  rw [hder.deriv]
  ring

/-- At μ = 2/(√Rs(√Rs + 1)), the first-order thin-film expression for the ratio of silicon thickness consumed to film thickness equals √Rs. -/
theorem thin_film_thickness_ratio_eq_sqrt_at_crossover (w Rs : ℝ) (hw : 0 < w) (eRs : Rs = 1 + w) :
    Rs - Rs * (Rs - 1) / 2 * 2 / (√Rs * (√Rs + 1)) = √Rs := by
  subst eRs
  grind

end SiliconConsumedByMolybdenumGrowthFrom
